import Mathlib

/-!
# Discharge of a charged cable into a resistive port: reflection, current and sensitivity of the charge

A uniformly charged lossless cable of impedance zs = Z₀ > 0, open at its far end, discharges into a port of resistance rs = R > 0. With waves a toward the port and b away from it, the voltage is a + b and the current (a − b)/Z₀. The reflection coefficient is ρ = (R − Z₀)/(R + Z₀). The current flows in steps Iₙ = I₀ρⁿ, n = 0, 1, …, each lasting the round-trip time τ. For R < Z₀, write ρ = −exp(−g); xs = g > 0 is the logarithmic decrement per step. A weighted straight-line fit to the logarithms of the current magnitudes in amperes gives I₀ = exp(Y + mg), where Y is their weighted mean and ms = m > 0 is the weighted mean step index. The delivered charge is Q = τ·exp(Y + mg)/(1 + exp(−g)).
-/

open Real

namespace DischargeOfAChargedCableInto

/-- With ρ = (R − Z₀)/(R + Z₀), the port voltage per unit incident wave, 1 + ρ, equals R times the port current per unit incident wave, (1 − ρ)/Z₀. -/
theorem reflection_coefficient_satisfies_ohms_law (zs rs : ℝ) (hzs : 0 < zs) (hrs : 0 < rs) :
    1 + (rs - zs) / (rs + zs) = rs * (1 - (rs - zs) / (rs + zs)) / zs := by
  field_simp
  ring

/-- The port current per unit incident wave, (1 − ρ)/Z₀, equals 2/(R + Z₀). -/
theorem port_current_per_incident_wave (zs rs : ℝ) (hzs : 0 < zs) (hrs : 0 < rs) :
    (1 - (rs - zs) / (rs + zs)) / zs = 2 / (rs + zs) := by
  field_simp
  ring

/-- At fixed m, the logarithm of exp(mg)/(1 + exp(−g)), the g-dependent factor of the delivered charge, has the derivative m + 1/(exp(g) + 1) with respect to g. -/
theorem log_derivative_of_charge_factor_wrt_decrement (xs ms : ℝ) (hxs : 0 < xs) (hms : 0 < ms) :
    deriv (fun xs ↦ log (exp (ms * xs) / (1 + exp (-xs)))) xs = ms + 1 / (exp xs + 1) := by
  have hder : HasDerivAt (fun xs ↦ log (exp (ms * xs) / (1 + exp (-xs)))) _ xs :=
    (((hasDerivAt_id' _).const_mul ms).exp.fun_div ((hasDerivAt_id' _).fun_neg.exp.const_add 1) (by positivity)).log (by positivity)
  rw [hder.deriv]
  simp only [Real.exp_add, Real.exp_sub, Real.exp_neg]
  field_simp
  ring

end DischargeOfAChargedCableInto
